import Mathlib

/-!
# Ge/Si selectivity of SiGe growth between reaction control and transport control

Silane and germane, dilute in hydrogen, diffuse steadily across an isothermal gas film of thickness w, with constant diffusion coefficients DS and DG. They react at the wafer with first-order surface rate constants kS and kG, each leaving its Si or Ge atom in the crystal. Flow across the film, gas-phase reaction and thermal diffusion are left out.

For each precursor, reaction and transport act as resistances in series. The selectivity S, the Ge/Si ratio of the crystal divided by that of the bulk gas, is then S = (1/kS + w/DS)/(1/kG + w/DG); the theorems start from this expression. Its kinetic limit is kG/kS and its transport limit is DG/DS. The mass-transfer coefficients are DS/w and DG/w, and the Damköhler numbers are Da_Si = kS·w/DS and Da_Ge = kG·w/DG. The weight th = Da_Ge/(1 + Da_Ge) is transport's share of germane's total resistance. All parameters are positive.
-/

open Real

namespace GeSiSelectivityOfSigeGrowth

/-- The selectivity is the weighted mean of the kinetic limit kG/kS, with weight 1 − th, and the transport limit DG/DS, with weight th. -/
theorem selectivity_is_weighted_mean_of_limits (kS kG DS DG w S th : ℝ) (hkS : 0 < kS) (hkG : 0 < kG) (hDS : 0 < DS) (hDG : 0 < DG)
    (hw : 0 < w) (eS : S = (1 / kS + w / DS) / (1 / kG + w / DG))
    (eth : th = kG * w / DG / (1 + kG * w / DG)) :
    S = (1 - th) * kG / kS + th * DG / DS := by
  subst eth eS
  field_simp
  ring

/-- At fixed rate constants and diffusion coefficients, the derivative of the selectivity with respect to the gas film thickness w is the transport limit minus the kinetic limit, divided by kG·DG·(1/kG + w/DG)². -/
theorem selectivity_derivative_in_gas_film_thickness (kS kG DS DG w : ℝ) (hkS : 0 < kS) (hkG : 0 < kG) (hDS : 0 < DS) (hDG : 0 < DG)
    (hw : 0 < w) :
    deriv (fun w ↦ (1 / kS + w / DS) / (1 / kG + w / DG)) w = (DG / DS - kG / kS) / (kG * DG * (1 / kG + w / DG) ^ 2) := by
  have hder : HasDerivAt (fun w ↦ (1 / kS + w / DS) / (1 / kG + w / DG)) _ w :=
    (((hasDerivAt_id' _).div_const DS).const_add (1 / kS)).fun_div (((hasDerivAt_id' _).div_const DG).const_add (1 / kG)) (by positivity)
  rw [hder.deriv]
  field_simp
  ring

/-- The selectivity equals the germane mass-transfer coefficient DG/w divided by the silane rate constant kS, times (1 + Da_Si)/(1 + 1/Da_Ge). -/
theorem selectivity_in_terms_of_damkohler_numbers (kS kG DS DG w S : ℝ) (hkS : 0 < kS) (hkG : 0 < kG) (hDS : 0 < DS) (hDG : 0 < DG)
    (hw : 0 < w) (eS : S = (1 / kS + w / DS) / (1 / kG + w / DG)) :
    S = DG / w / kS * (1 + kS * w / DS) / (1 + DG / (kG * w)) := by
  subst eS
  field_simp
  ring

/-- The logarithmic sensitivity of the selectivity to the germane rate constant, kG·∂(ln S)/∂kG, equals 1/(1 + Da_Ge). -/
theorem log_sensitivity_to_germane_rate_constant (kS kG DS DG w : ℝ) (hkS : 0 < kS) (hkG : 0 < kG) (hDS : 0 < DS) (hDG : 0 < DG)
    (hw : 0 < w) :
    kG * deriv (fun kG ↦ log ((1 / kS + w / DS) / (1 / kG + w / DG))) kG = 1 / (1 + kG * w / DG) := by
  have hder : HasDerivAt (fun kG ↦ log ((1 / kS + w / DS) / (1 / kG + w / DG))) _ kG :=
    ((hasDerivAt_const _ (1 / kS + w / DS)).fun_div (((hasDerivAt_const _ 1).fun_div (hasDerivAt_id' _) (by positivity)).add_const (w / DG)) (by positivity)).log (by positivity)
  rw [hder.deriv]
  field_simp
  ring

/-- The logarithmic sensitivity of the selectivity to the silane rate constant, kS·∂(ln S)/∂kS, equals −1/(1 + Da_Si). -/
theorem log_sensitivity_to_silane_rate_constant (kS kG DS DG w : ℝ) (hkS : 0 < kS) (hkG : 0 < kG) (hDS : 0 < DS) (hDG : 0 < DG)
    (hw : 0 < w) :
    kS * deriv (fun kS ↦ log ((1 / kS + w / DS) / (1 / kG + w / DG))) kS = (-1) / (1 + kS * w / DS) := by
  have hder : HasDerivAt (fun kS ↦ log ((1 / kS + w / DS) / (1 / kG + w / DG))) _ kS :=
    ((((hasDerivAt_const _ 1).fun_div (hasDerivAt_id' _) (by positivity)).add_const (w / DS)).div_const (1 / kG + w / DG)).log (by positivity)
  rw [hder.deriv]
  field_simp
  ring

end GeSiSelectivityOfSigeGrowth
